import Mathlib

/-!
# Work of adhesion of a resist film under a liquid developer

A resist film lies on a substrate and is separated from it in a liquid developer, which fills the gap. Each surface energy is the sum of a dispersive and a polar component. The square roots of these components are f1 (dispersive) and f2 (polar) for the film, s1 and s2 for the substrate, and l1 and l2 for the liquid; all are taken as positive. The interfacial energies per unit area are gFL (film–liquid), gFS (film–substrate) and gSL (substrate–liquid). The geometric-mean rule is assumed for them: each is the sum of the two surface energies minus twice the sum of the products of matching roots. Wsym is the work of separation per unit area in the liquid, gFL + gSL − gFS, positive when separation costs energy.
-/

open Real

namespace WorkOfAdhesionOfAResist

/-- Under the geometric-mean rule, the film–liquid interfacial energy is the sum of two squares: the squared difference of the dispersive roots and that of the polar roots of film and liquid. -/
theorem film_liquid_energy_eq_sum_sq_root_differences (f1 f2 l1 l2 gFL : ℝ) (hf1 : 0 < f1) (hf2 : 0 < f2) (hl1 : 0 < l1) (hl2 : 0 < l2)
    (egFL : gFL = f1 ^ 2 + f2 ^ 2 + l1 ^ 2 + l2 ^ 2 - 2 * (f1 * l1 + f2 * l2)) :
    gFL = (f1 - l1) ^ 2 + (f2 - l2) ^ 2 := by
  subst egFL
  ring

/-- The work of adhesion in the liquid is twice the sum of a dispersive and a polar term. Each term is the film root minus the liquid root, multiplied by the substrate root minus the liquid root. -/
theorem work_of_adhesion_in_liquid_eq_sum_of_products (f1 f2 s1 s2 l1 l2 gFL gFS gSL Wsym : ℝ) (hf1 : 0 < f1) (hf2 : 0 < f2) (hs1 : 0 < s1)
    (hs2 : 0 < s2) (hl1 : 0 < l1) (hl2 : 0 < l2)
    (egFL : gFL = f1 ^ 2 + f2 ^ 2 + l1 ^ 2 + l2 ^ 2 - 2 * (f1 * l1 + f2 * l2))
    (egFS : gFS = f1 ^ 2 + f2 ^ 2 + s1 ^ 2 + s2 ^ 2 - 2 * (f1 * s1 + f2 * s2))
    (egSL : gSL = s1 ^ 2 + s2 ^ 2 + l1 ^ 2 + l2 ^ 2 - 2 * (s1 * l1 + s2 * l2))
    (eWsym : Wsym = gFL + gSL - gFS) :
    Wsym = 2 * ((f1 - l1) * (s1 - l1) + (f2 - l2) * (s2 - l2)) := by
  subst eWsym egSL egFS egFL
  ring

end WorkOfAdhesionOfAResist
